import Mathlib

/-!
# Ringdown of a cantilever mode with linear and nonlinear damping

The tip displacement x of a cantilever mode obeys, per unit modal mass, ẍ + (g1 + e1·x²)·ẋ + w²·x = 0. Here g1 > 0 is the linear damping rate, e1 > 0 the nonlinear damping coefficient, w > 0 the undamped angular frequency, and v = ẋ the velocity. Amplitude a and phase th are defined by x = a·cos(th) and v = −w·a·sin(th), so a² = x² + v²/w². The symbol gg is the instantaneous damping coefficient g1 + e1·x². In the theorem on amplitude and phase rates, A is the instantaneous amplitude; in the ringdown formula, A is the amplitude at release, t = 0. For weak damping, first-order averaging over the phase gives du/dt = −g1·u − e1·u²/4 for the squared amplitude u at time t; this averaged equation is taken as given.
-/

open Real

namespace RingdownOfACantileverModeWith

/-- With the acceleration taken from the equation of motion, the rate 2·x·v + 2·v·ẍ/w² of the squared amplitude equals −2·(g1 + e1·x²)·v²/w². This is stated for positive x and v. -/
theorem squared_amplitude_rate_from_equation_of_motion (x v w g1 e1 : ℝ) (hx : 0 < x) (hv : 0 < v) (hw : 0 < w) (hg1 : 0 < g1) (he1 : 0 < e1) :
    2 * x * v + 2 * v * ((-w ^ 2) * x - (g1 + e1 * x ^ 2) * v) / w ^ 2 = (-2) * (g1 + e1 * x ^ 2) * v ^ 2 / w ^ 2 := by
  field_simp
  ring

/-- Inserting the amplitude rate −A·gg·sin²(th) and the phase rate w − gg·sin(th)·cos(th) into the product-rule expression for the time derivative of A·cos(th) gives the velocity −w·A·sin(th). -/
theorem amplitude_and_phase_rates_reproduce_velocity (w g1 e1 A th gg : ℝ) (hw : 0 < w) (hg1 : 0 < g1) (he1 : 0 < e1) (hA : 0 < A)
    (egg : gg = g1 + e1 * A ^ 2 * (cos th) ^ 2) :
    (-A) * (sin th) ^ 2 * gg * cos th - A * (w - gg * sin th * cos th) * sin th = (-w) * A * sin th := by
  subst egg
  ring

/-- The ringdown formula u = A²·exp(−g1·t)/(1 + N·(1 − exp(−g1·t))), with N = e1·A²/(4·g1), satisfies the averaged equation du/dt = −g1·u − e1·u²/4 at times t > 0 where its denominator is nonzero. -/
theorem ringdown_formula_solves_averaged_equation (g1 e1 A t u : ℝ) (hg1 : 0 < g1) (he1 : 0 < e1) (hA : 0 < A) (ht : 0 < t)
    (hne : 1 + e1 * A ^ 2 / (4 * g1) * (1 - exp ((-g1) * t)) ≠ 0)
    (eu : u = A ^ 2 * exp ((-g1) * t) / (1 + e1 * A ^ 2 / (4 * g1) * (1 - exp ((-g1) * t)))) :
    deriv (fun t ↦ A ^ 2 * exp ((-g1) * t) / (1 + e1 * A ^ 2 / (4 * g1) * (1 - exp ((-g1) * t)))) t = (-g1) * u - e1 * u ^ 2 / 4 := by
  subst eu
  have hder : HasDerivAt (fun t ↦ A ^ 2 * exp ((-g1) * t) / (1 + e1 * A ^ 2 / (4 * g1) * (1 - exp ((-g1) * t)))) _ t :=
    (((hasDerivAt_id' _).const_mul (-g1)).exp.const_mul (A ^ 2)).fun_div (((((hasDerivAt_id' _).const_mul (-g1)).exp.const_sub 1).const_mul (e1 * A ^ 2 / (4 * g1))).const_add 1) hne
  rw [hder.deriv]
  field_simp

/-- At t = 0 the ringdown formula equals A², the square of the release amplitude. -/
theorem ringdown_formula_starts_at_squared_release_amplitude (g1 e1 A : ℝ) (hg1 : 0 < g1) (he1 : 0 < e1) (hA : 0 < A)
    (hne : 1 + e1 * A ^ 2 / (4 * g1) * (1 - exp ((-g1) * 0)) ≠ 0) :
    A ^ 2 * exp ((-g1) * 0) / (1 + e1 * A ^ 2 / (4 * g1) * (1 - exp ((-g1) * 0))) = A ^ 2 := by
  norm_num

end RingdownOfACantileverModeWith
